import Mathlib

/-!
# Lattice mismatch of a ternary layer under source-flow errors

A cubic layer AₓB₁₋ₓC grows from dilute vapour on a substrate of lattice parameter w. A source species with diffusivity Dg crosses a stagnant gas film of thickness len; its mole fraction is yb at the outer edge and ys at the surface, where ks is the first-order rate constant. The layer's A:B ratio is kap·r, with r the A:B ratio of source flows and kap constant; xr is the A fraction of the metal atoms. A relative error er in r changes a layer of A fraction xx. Vegard's law gives its relaxed lattice parameter, oldmean before and newmean after, from u for AC and v for BC. Carrier flow Fc leaves a source at total pressure Pt with vapour flow Fsrc at vapour pressure pv. For the coherent layer, u is its own relaxed lattice parameter; C1, C2 are the elastic constants C₁₁, C₁₂.
-/

open Real

namespace LatticeMismatchOfATernaryLayer

/-- The diffusive flux through the film, divided by the molar density of the gas, equals the outer mole fraction yb divided by the sum of the transport resistance len/Dg and the surface resistance 1/ks. -/
theorem film_flux_eq_mole_fraction_over_sum_of_resistances (yb Dg ks len ys : ℝ) (hyb : 0 < yb) (hDg : 0 < Dg) (hks : 0 < ks) (hlen : 0 < len)
    (eys : ys = yb / (1 + ks * len / Dg)) :
    Dg * (yb - ys) / len = yb / (len / Dg + 1 / ks) := by
  subst eys
  field_simp
  ring

/-- The derivative of the A fraction with respect to the flow ratio r, multiplied by r, equals xr(1 − xr). -/
theorem composition_response_to_relative_flow_ratio_change (kap r xr : ℝ) (hkap : 0 < kap) (hr : 0 < r) (exr : xr = kap * r / (1 + kap * r)) :
    r * deriv (fun r ↦ kap * r / (1 + kap * r)) r = xr * (1 - xr) := by
  subst exr
  have hder : HasDerivAt (fun r ↦ kap * r / (1 + kap * r)) _ r :=
    ((hasDerivAt_id' _).const_mul kap).fun_div (((hasDerivAt_id' _).const_mul kap).const_add 1) (by positivity)
  rw [hder.deriv]
  field_simp

/-- For a finite positive error er in the flow ratio, the relaxed lattice parameter given by Vegard's law changes by (u − v)·xx(1 − xx)·er/(1 + xx·er). -/
theorem lattice_parameter_change_for_finite_flow_ratio_error (xx er u v newmean oldmean : ℝ) (hxx : 0 < xx) (her : 0 < er) (hu : 0 < u) (hv : 0 < v)
    (hne : xx * (1 + er) + 1 - xx ≠ 0)
    (enewmean : newmean = (xx * (1 + er) * u + (1 - xx) * v) / (xx * (1 + er) + 1 - xx))
    (eoldmean : oldmean = xx * u + (1 - xx) * v) :
    newmean - oldmean = (u - v) * xx * (1 - xx) * er / (1 + xx * er) := by
  subst eoldmean enewmean
  field_simp
  ring

/-- The derivative of the relaxed lattice parameter, in units of the substrate's, with respect to the flow-ratio error er is (u − v)/w · xx(1 − xx) at er = 0. -/
theorem mismatch_derivative_at_zero_flow_ratio_error (xx u v w : ℝ) (hxx : 0 < xx) (hu : 0 < u) (hv : 0 < v) (hw : 0 < w)
    (hne : xx * (1 + 0) + 1 - xx ≠ 0) :
    deriv (fun er ↦ (xx * (1 + er) * u + (1 - xx) * v) / (xx * (1 + er) + 1 - xx) / w) 0 = (u - v) / w * xx * (1 - xx) := by
  have hder : HasDerivAt (fun er ↦ (xx * (1 + er) * u + (1 - xx) * v) / (xx * (1 + er) + 1 - xx) / w) _ 0 :=
    ((((((hasDerivAt_id' _).const_add 1).const_mul xx).mul_const u).add_const ((1 - xx) * v)).fun_div (((((hasDerivAt_id' _).const_add 1).const_mul xx).add_const 1).sub_const xx) (by positivity)).div_const w
  rw [hder.deriv]
  ring

/-- The derivative of the vapour flow with respect to the total pressure Pt, multiplied by Pt and divided by the vapour flow, equals −Pt/(Pt − pv). The carrier flow and the vapour pressure are held fixed. -/
theorem relative_source_flow_response_to_relative_pressure_change (Pt pv Fc Fsrc : ℝ) (hPt : 0 < Pt) (hpv : 0 < pv) (hFc : 0 < Fc) (hne : Pt - pv ≠ 0)
    (hne1 : Fsrc ≠ 0) (eFsrc : Fsrc = Fc * pv / (Pt - pv)) :
    Pt * deriv (fun Pt ↦ Fc * pv / (Pt - pv)) Pt / Fsrc = (-Pt) / (Pt - pv) := by
  subst eFsrc
  have hder : HasDerivAt (fun Pt ↦ Fc * pv / (Pt - pv)) _ Pt :=
    (hasDerivAt_const _ (Fc * pv)).fun_div ((hasDerivAt_id' _).sub_const pv) hne
  rw [hder.deriv]
  field_simp
  ring

/-- For a coherent layer on a (001) substrate with perpendicular strain −2(C₁₂/C₁₁) times the in-plane strain, the perpendicular mismatch is 1 + 2C₁₂/C₁₁ times the relaxed mismatch. -/
theorem perpendicular_mismatch_of_coherent_layer (u w C1 C2 : ℝ) (hu : 0 < u) (hw : 0 < w) (hC1 : 0 < C1) (hC2 : 0 < C2) :
    (u * (1 - 2 * C2 / C1 * (w - u) / u) - w) / w = (1 + 2 * C2 / C1) * (u - w) / w := by
  field_simp
  ring

end LatticeMismatchOfATernaryLayer
